import Mathlib

/-!
# The salt diffusivity of a binary electrolyte and the cation transport number

A binary salt is fully dissociated in a still, dilute, isothermal and electroneutral solution. The cation has charge number +zp and diffusivity dp; the anion has charge number −zm and diffusivity dm. All four quantities zp, zm, dp, dm are positive constants. The ions move by diffusion and migration. Eliminating the electric field from the two ion balances leaves a diffusion equation for the salt, with the salt diffusivity Dsym = (zp + zm)·dp·dm/(zp·dp + zm·dm). The theorems take this formula as a premise and are algebraic consequences of it. The fraction t₊ = zp·dp/(zp·dp + zm·dm) is the cation transport number. At an electrode where the cation deposits and the anion is inert, migration multiplies the cation's diffusive flux by the factor 1 + zp/zm.
-/

open Real

namespace TheSaltDiffusivityOfABinary

/-- The relative deviation of the salt diffusivity from the cation diffusivity, Dsym/dp − 1, equals zp·(dm − dp)/(zp·dp + zm·dm). -/
theorem salt_diffusivity_relative_deviation_from_cation_diffusivity (zp zm dp dm Dsym : ℝ) (hzp : 0 < zp) (hzm : 0 < zm) (hdp : 0 < dp) (hdm : 0 < dm)
    (eDsym : Dsym = (zp + zm) * dp * dm / (zp * dp + zm * dm)) :
    Dsym / dp - 1 = zp * (dm - dp) / (zp * dp + zm * dm) := by
  subst eDsym
  field_simp
  ring

/-- The salt diffusivity divided by 1 − t₊, where t₊ is the cation transport number and 1 − t₊ is assumed nonzero, equals the cation diffusivity times the factor 1 + zp/zm. -/
theorem salt_diffusivity_div_one_sub_transport_number (zp zm dp dm Dsym : ℝ) (hzp : 0 < zp) (hzm : 0 < zm) (hdp : 0 < dp) (hdm : 0 < dm)
    (hne : 1 - zp * dp / (zp * dp + zm * dm) ≠ 0)
    (eDsym : Dsym = (zp + zm) * dp * dm / (zp * dp + zm * dm)) :
    Dsym / (1 - zp * dp / (zp * dp + zm * dm)) = dp * (1 + zp / zm) := by
  subst eDsym
  field_simp
  ring

end TheSaltDiffusivityOfABinary
